import Mathlib

/-!
# Phonon scattering by mass disorder: mode energy, two-site average and compound weight

In a harmonic crystal, random atomic masses scatter phonons; the force constants do not depend on the masses.

A vibrational mode of angular frequency om has the complex mass-weighted amplitude a = ar + i·ai, with time derivative ȧ = vr + i·vi. Its energy, summed over the two real solutions that a represents, is (|ȧ|² + om²|a|²)/2.

For the disorder average, each of two sites independently holds a first isotope with probability ff or a second with probability 1 − ff. dl is the first mass minus the second, divided by the mean mass. The relative mass fluctuation ε is thus (1 − ff)·dl or −ff·dl. p is the phase difference between the sites.

In a crystal with two atoms per primitive cell, Vc is the cell volume, and A1 and A2 are the mean masses on the two sites. Only the first site is disordered.
-/

open Real

namespace PhononScatteringByMassDisorderMode

/-- The mode energy (|ȧ|² + om²|a|²)/2 equals one quarter of the sum of |ȧ − i·om·a|² and |ȧ + i·om·a|². -/
theorem mode_energy_eq_quarter_sum_of_squares (vr vi ar ai om : ℝ) :
    ((vr + om * ai) ^ 2 + (vi - om * ar) ^ 2 + (vr - om * ai) ^ 2 + (vi + om * ar) ^ 2) / 4 = (vr ^ 2 + vi ^ 2 + om ^ 2 * (ar ^ 2 + ai ^ 2)) / 2 := by
  ring

/-- For two independently occupied sites with fluctuations ε₁ and ε₂, the average of |(ε₁ + ε₂·exp(i·p))/2|² is half the single-site variance ff·(1 − ff)·dl². It does not depend on the phase difference p. -/
theorem two_site_disorder_average_independent_of_phase (ff p dl : ℝ) (hff : 0 < ff) :
    ff ^ 2 * ((1 - ff) * dl) ^ 2 * (2 + 2 * cos p) / 4 + 2 * ff * (1 - ff) * dl ^ 2 * ((1 - ff) ^ 2 + ff ^ 2 - 2 * ff * (1 - ff) * cos p) / 4 + (1 - ff) ^ 2 * (ff * dl) ^ 2 * (2 + 2 * cos p) / 4 = ff * (1 - ff) * dl ^ 2 / 2 := by
  ring

/-- The cell volume times the squared mass fraction of the first site equals the volume per atom times half the squared ratio of that site's mass to the mean mass per atom. -/
theorem compound_weight_per_cell_eq_per_atom (A1 A2 Vc : ℝ) (hA1 : 0 < A1) (hA2 : 0 < A2) (hVc : 0 < Vc) :
    Vc * (A1 / (A1 + A2)) ^ 2 = Vc / 2 * (1 / 2) * (A1 / ((A1 + A2) / 2)) ^ 2 := by
  field_simp

end PhononScatteringByMassDisorderMode
